import Mathlib

/-!
# Radical decay in a sealed organotin film with oxygen depletion

In a sealed, uniform organotin film, radicals all present at the start either capture dissolved O₂, one molecule each, or are lost in pairs. The radical density R and oxygen density C start at Ri and Ci and obey dR/dt = −kox·C·R − kp·R² and dC/dt = −kox·C·R. Here s = Ri/Ci, y = kp·Ri/(kox·Ci), and the exposure v is kox·Ci times the integral of R/Ri over time from the start. Both rv and rt denote R/Ri at exposure v, where C/Ci = exp(−s·v). For small s at fixed y, depletion changes the captured fraction of radicals to first order by −s·h(y)/y², with h(y) = y/(1+y) − log(1+y) + log(1+y)²/2. Hence (1+y)·h′(y) = log(1+y) − y/(1+y).
-/

open Real

namespace RadicalDecayInASealedOrganotin

/-- For y ≠ s, the closed form for the relative radical density r as a function of exposure v satisfies dr/dv = −exp(−s·v) − y·r. -/
theorem relative_radical_density_satisfies_exposure_equation (s y v rv : ℝ) (hs : 0 < s) (hy : 0 < y) (hv : 0 < v) (hne : y - s ≠ 0)
    (erv : rv = exp ((-y) * v) - (exp ((-s) * v) - exp ((-y) * v)) / (y - s)) :
    deriv (fun v ↦ exp ((-y) * v) - (exp ((-s) * v) - exp ((-y) * v)) / (y - s)) v = (-exp ((-s) * v)) - y * rv := by
  subst erv
  have hder : HasDerivAt (fun v ↦ exp ((-y) * v) - (exp ((-s) * v) - exp ((-y) * v)) / (y - s)) _ v :=
    ((hasDerivAt_id' _).const_mul (-y)).exp.fun_sub ((((hasDerivAt_id' _).const_mul (-s)).exp.fun_sub ((hasDerivAt_id' _).const_mul (-y)).exp).div_const (y - s))
  rw [hder.deriv]
  field_simp
  ring

/-- With dv/dt = kox·Ci·rt, the closed form for the relative radical density satisfies the rate equation dR/dt = −kox·C·R − kp·R², where R = Ri·rt and C = Ci·exp(−Ri·v/Ci). The two ratios kp·Ri/(kox·Ci) and Ri/Ci are taken to be different. -/
theorem radical_density_satisfies_rate_equation (v kox kp Ci Ri rt : ℝ) (hv : 0 < v) (hkox : 0 < kox) (hkp : 0 < kp) (hCi : 0 < Ci)
    (hRi : 0 < Ri) (hne : kp * Ri / (kox * Ci) - Ri / Ci ≠ 0)
    (ert : rt = exp ((-(kp * Ri / (kox * Ci))) * v) - (exp ((-(Ri / Ci)) * v) - exp ((-(kp * Ri / (kox * Ci))) * v)) / (kp * Ri / (kox * Ci) - Ri / Ci)) :
    kox * Ci * rt * Ri * deriv (fun v ↦ exp ((-(kp * Ri / (kox * Ci))) * v) - (exp ((-(Ri / Ci)) * v) - exp ((-(kp * Ri / (kox * Ci))) * v)) / (kp * Ri / (kox * Ci) - Ri / Ci)) v = (-kox) * Ci * exp ((-Ri) * v / Ci) * Ri * rt - kp * (Ri * rt) ^ 2 := by
  subst ert
  have hder : HasDerivAt (fun v ↦ exp ((-(kp * Ri / (kox * Ci))) * v) - (exp ((-(Ri / Ci)) * v) - exp ((-(kp * Ri / (kox * Ci))) * v)) / (kp * Ri / (kox * Ci) - Ri / Ci)) _ v :=
    ((hasDerivAt_id' _).const_mul (-(kp * Ri / (kox * Ci)))).exp.fun_sub ((((hasDerivAt_id' _).const_mul (-(Ri / Ci))).exp.fun_sub ((hasDerivAt_id' _).const_mul (-(kp * Ri / (kox * Ci)))).exp).div_const (kp * Ri / (kox * Ci) - Ri / Ci))
  rw [hder.deriv]
  grind

/-- For y > 0, the derivative of log(1 + y) − y/(1 + y) with respect to y is y/(1 + y)². -/
theorem deriv_of_bracket_in_depletion_correction (y : ℝ) (hy : 0 < y) :
    deriv (fun y ↦ log (1 + y) - y / (1 + y)) y = y / (1 + y) ^ 2 := by
  have hder : HasDerivAt (fun y ↦ log (1 + y) - y / (1 + y)) _ y :=
    (((hasDerivAt_id' _).const_add 1).log (by positivity)).fun_sub ((hasDerivAt_id' _).fun_div ((hasDerivAt_id' _).const_add 1) (by positivity))
  rw [hder.deriv]
  field_simp
  ring

end RadicalDecayInASealedOrganotin
